import Mathlib

/-!
# Number and concentration fluctuations in a binary fluid and a hard-rod mixture

A classical binary fluid has atomic fractions x and y = 1 − x, partial volumes per atom v1, v2, and mean volume per atom vb. The species' atom numbers in a fixed open volume fluctuate by u1, u2. The scattering lengths b1, b2 have mean bb and difference db = b1 − b2.

In a one-dimensional model, hard rods of lengths s1, s2 (mean sb, mean square sq) are compressed by a force P at thermal energy kT. The mean gap is gp, the length per atom is ell = sb + gp, and the dilatation factor is dr = (s1 − s2)/ell. Taken as given are the Gibbs energy per atom, g = P·sb + kT·ln P + kT·(x ln x + y ln y), with P in units of a reference force, and the long-wavelength number–number structure factor S_NN(0) = 1 − 2·sb/ell + sq/ell². lP denotes ∂g/∂P.
-/

open Real

namespace NumberAndConcentrationFluctuationsInA

/-- The fluctuation v1·u1 + v2·u2, weighted by the partial volumes, equals vb·(n + δ·m). Here n = u1 + u2 is the number mode, m = y·u1 − x·u2 is the concentration mode, and δ = (v1 − v2)/vb is the dilatation factor. -/
theorem volume_weighted_fluctuation_in_number_and_concentration_modes (x v1 v2 u1 u2 y vb : ℝ) (hx : 0 < x) (hv1 : 0 < v1) (hv2 : 0 < v2) (hne : vb ≠ 0)
    (ey : y = 1 - x) (evb : vb = x * v1 + y * v2) :
    v1 * u1 + v2 * u2 = vb * (u1 + u2 + (v1 - v2) / vb * (y * u1 - x * u2)) := by
  subst evb ey
  grind

/-- The length per atom of the hard-rod mixture, obtained as the derivative of g with respect to the force P at fixed temperature and composition, is the mean rod length plus kT/P. -/
theorem hard_rod_length_per_atom_from_gibbs_energy (x s1 s2 P kT lP y sb : ℝ) (hx : 0 < x) (hs1 : 0 < s1) (hs2 : 0 < s2) (hP : 0 < P)
    (hkT : 0 < kT)
    (elP : lP = deriv (fun P ↦ P * (x * s1 + (1 - x) * s2) + kT * log P + kT * (x * log x + (1 - x) * log (1 - x))) P)
    (ey : y = 1 - x) (esb : sb = x * s1 + y * s2) :
    lP = sb + kT / P := by
  subst esb ey elP
  have hder : HasDerivAt (fun P ↦ P * (x * s1 + (1 - x) * s2) + kT * log P + kT * (x * log x + (1 - x) * log (1 - x))) _ P :=
    (((hasDerivAt_id' _).mul_const (x * s1 + (1 - x) * s2)).fun_add (((hasDerivAt_id' _).log (by positivity)).const_mul kT)).add_const (kT * (x * log x + (1 - x) * log (1 - x)))
  rw [hder.deriv]
  ring

/-- The hard-rod expression 1 − 2·sb/ell + sq/ell² for S_NN(0) equals the sum of a gap term, gp²/ell², and a dilatation term, x·y·dr². -/
theorem hard_rod_number_structure_factor_splits_into_gap_and_dilatation_terms (x s1 s2 gp y sb ell dr sq : ℝ) (hx : 0 < x) (hs1 : 0 < s1) (hs2 : 0 < s2) (hgp : 0 < gp)
    (hne : ell ≠ 0) (hne1 : ell ^ 2 ≠ 0) (ey : y = 1 - x) (esb : sb = x * s1 + y * s2)
    (eell : ell = sb + gp) (edr : dr = (s1 - s2) / ell) (esq : sq = x * s1 ^ 2 + y * s2 ^ 2) :
    1 - 2 * sb / ell + sq / ell ^ 2 = gp ^ 2 / ell ^ 2 + x * y * dr ^ 2 := by
  subst esq edr eell esb ey
  field_simp
  ring

/-- The difference of the scattering lengths, minus their mean times the dilatation factor (v1 − v2)/vb, equals (b1·v2 − b2·v1)/vb. -/
theorem concentration_scattering_contrast_in_partial_volumes (x b1 b2 v1 v2 y bb db vb : ℝ) (hx : 0 < x) (hv1 : 0 < v1) (hv2 : 0 < v2) (hne : vb ≠ 0)
    (ey : y = 1 - x) (ebb : bb = x * b1 + y * b2) (edb : db = b1 - b2)
    (evb : vb = x * v1 + y * v2) :
    db - bb * (v1 - v2) / vb = (b1 * v2 - b2 * v1) / vb := by
  subst evb edb ebb ey
  field_simp
  ring

end NumberAndConcentrationFluctuationsInA
